import Mathlib

/-!
# Algebraic identities for supercell counting and image distances in a hexagonal lattice

A supercell of size n is a sublattice of index n in a three-dimensional crystal lattice. Their number f(n) is found by inclusion and exclusion, one prime p at a time. The lattices between pℤ³ and ℤ³ of index 1, p, p², p³ number 1, w, w, 1, where w = 1 + p + p², and receive weights 1, −1, p, −p³. This gives a recurrence for f with polynomial 1 − wz + pwz² − p³z³, where z is the variable of the generating series. In the theorems p is any positive real and z any real.

For a hexagonal layer with lattice constant a, the primitive vectors are a₁ = a(1, 0) and a₂ = a(−1/2, √3/2). The dimensionless x and y are the coefficients of the in-plane vector x·a₁ + y·a₂; they are integers for lattice translations and real in the theorem.
-/

open Real

namespace AlgebraicIdentitiesForSupercellCountingAnd

/-- With w = 1 + p + p², the positive contributions 1 + pw to the weighted count of lattices between pℤ³ and ℤ³ equal the magnitude w + p³ of the negative ones. -/
theorem weighted_lattice_counts_cancel (p : ℝ) (hp : 0 < p) :
    1 + p * (1 + p + p ^ 2) = 1 + p + p ^ 2 + p ^ 3 := by
  ring

/-- With w = 1 + p + p², the recurrence polynomial 1 − wz + pwz² − p³z³ factors as (1 − z)(1 − pz)(1 − p²z). -/
theorem supercell_recurrence_polynomial_factorization (p z : ℝ) (hp : 0 < p) :
    (1 - z) * (1 - p * z) * (1 - p ^ 2 * z) = 1 - (1 + p + p ^ 2) * z + p * (1 + p + p ^ 2) * z ^ 2 - p ^ 3 * z ^ 3 := by
  ring

/-- In units of a², the squared length of the vector x·a₁ + y·a₂ in a hexagonal layer, (x − y/2)² + (√3·y/2)², equals (x + y)² − 3xy. -/
theorem hexagonal_in_plane_squared_length (x y : ℝ) :
    (x - y / 2) ^ 2 + (√3 * y / 2) ^ 2 = (x + y) ^ 2 - 3 * x * y := by
  field_simp
  rw [Real.sq_sqrt (by positivity)]
  ring

end AlgebraicIdentitiesForSupercellCountingAnd
